import Mathlib

/-!
# Linearised voltage equation of a threshold switch with load and capacitance

A threshold switch with temperature x and voltage v is fed by a constant source Vs through a series load RL. A capacitance Cs lies parallel to it, and a thermal resistance Rt links it to the ambient. Its conductance depends on temperature alone and is taken here as Gx = g0·exp(a·x), with constants g0 and a. The loop gain is bx = Rt·(dGx/dx)·v². The quantities x, v, g0, a, Rt, Cs, RL and Vs are positive.

The premise is the circuit equation dv/dt = ((Vs − v)/RL − Gx·v)/Cs, whose right side is called the voltage rate. Small deviations from an operating point are scaled as w = δx/(Rt·Gx·v²) and u = δv/v. The theorems compute the coefficients of w and u in the linearised equation for du/dt, which form the voltage row of the Jacobian.
-/

open Real

namespace LinearisedVoltageEquationOfAThreshold

/-- For the conductance Gx = g0·exp(a·x), the derivative of the voltage rate with respect to the temperature x at fixed voltage, multiplied by the temperature scale Rt·Gx·v² and divided by v, equals −bx·Gx/Cs. -/
theorem scaled_temperature_derivative_of_voltage_rate (x v g0 a Rt Cs RL Vs Gx bx : ℝ) (hx : 0 < x) (hv : 0 < v) (hg0 : 0 < g0) (ha : 0 < a)
    (hRt : 0 < Rt) (hCs : 0 < Cs) (hRL : 0 < RL) (hVs : 0 < Vs) (eGx : Gx = g0 * exp (a * x))
    (ebx : bx = Rt * deriv (fun x ↦ g0 * exp (a * x)) x * v ^ 2) :
    deriv (fun x ↦ ((Vs - v) / RL - g0 * exp (a * x) * v) / Cs) x * (Rt * Gx * v ^ 2) / v = (-bx) * Gx / Cs := by
  subst ebx eGx
  have hder1 : HasDerivAt (fun x ↦ ((Vs - v) / RL - g0 * exp (a * x) * v) / Cs) _ x :=
    (((((hasDerivAt_id' _).const_mul a).exp.const_mul g0).mul_const v).const_sub ((Vs - v) / RL)).div_const Cs
  have hder2 : HasDerivAt (fun x ↦ g0 * exp (a * x)) _ x :=
    ((hasDerivAt_id' _).const_mul a).exp.const_mul g0
  rw [hder1.deriv, hder2.deriv]
  field_simp

/-- For the conductance Gx = g0·exp(a·x), the derivative of the voltage rate with respect to the voltage v at fixed temperature equals −(Gx + 1/RL)/Cs. -/
theorem voltage_derivative_of_voltage_rate (x v g0 a Cs RL Vs Gx : ℝ) (hx : 0 < x) (hv : 0 < v) (hg0 : 0 < g0) (ha : 0 < a)
    (hCs : 0 < Cs) (hRL : 0 < RL) (hVs : 0 < Vs) (eGx : Gx = g0 * exp (a * x)) :
    deriv (fun v ↦ ((Vs - v) / RL - g0 * exp (a * x) * v) / Cs) v = (-(Gx + 1 / RL)) / Cs := by
  subst eGx
  have hder : HasDerivAt (fun v ↦ ((Vs - v) / RL - g0 * exp (a * x) * v) / Cs) _ v :=
    ((((hasDerivAt_id' _).const_sub Vs).div_const RL).fun_sub ((hasDerivAt_id' _).const_mul (g0 * exp (a * x)))).div_const Cs
  rw [hder.deriv]
  ring

end LinearisedVoltageEquationOfAThreshold
